import Mathlib

/-!
# Silane loss and its inhibition by hydrogen

In a gas at constant volume and temperature, silane dissociates by SiH₄ → SiH₂ + H₂ (rate constant ka). Silylene, SiH₂, either returns to silane by SiH₂ + H₂ → SiH₄ (kb) or forms disilane by SiH₂ + SiH₄ → Si₂H₆ (kc), which is taken as irreversible. All other reactions are left out.

Sg and Hg are the number densities of SiH₄ and H₂, and Xst is the stationary number density of SiH₂. The symbol rate stands for the loss rate of silane, −d[SiH₄]/dt, at stationary silylene. The number cc is a common positive factor applied to kb and kc. Xt is the number density of SiH₂ at time t after a start without silylene, with Sg and Hg held fixed.
-/

open Real

namespace SilaneLossAndItsInhibitionBy

/-- At the silylene density Xst, formation by dissociation of silane exactly balances consumption by the reactions with hydrogen and with silane. -/
theorem silylene_balance_zero_at_stationary_density (ka kb kc Sg Hg Xst : ℝ) (hka : 0 < ka) (hkb : 0 < kb) (hkc : 0 < kc) (hSg : 0 < Sg)
    (hHg : 0 < Hg) (eXst : Xst = ka * Sg / (kb * Hg + kc * Sg)) :
    ka * Sg - kb * Hg * Xst - kc * Sg * Xst = 0 := by
  subst eXst
  field_simp
  ring

/-- With silylene at its stationary density, silane dissociation minus its re-formation plus its consumption in the disilane step equals 2·ka·kc·Sg²/(kb·Hg + kc·Sg). -/
theorem silane_loss_rate_at_stationary_silylene (ka kb kc Sg Hg Xst rate : ℝ) (hka : 0 < ka) (hkb : 0 < kb) (hkc : 0 < kc) (hSg : 0 < Sg)
    (hHg : 0 < Hg) (eXst : Xst = ka * Sg / (kb * Hg + kc * Sg))
    (erate : rate = 2 * ka * kc * Sg ^ 2 / (kb * Hg + kc * Sg)) :
    ka * Sg - kb * Hg * Xst + kc * Sg * Xst = rate := by
  subst erate eXst
  field_simp
  ring

/-- Multiplying the rate constants of both silylene-consuming steps by the same positive factor leaves the loss rate of silane unchanged. -/
theorem silane_loss_rate_unchanged_by_common_factor (ka kb kc Sg Hg cc rate : ℝ) (hka : 0 < ka) (hkb : 0 < kb) (hkc : 0 < kc) (hSg : 0 < Sg)
    (hHg : 0 < Hg) (hcc : 0 < cc) (erate : rate = 2 * ka * kc * Sg ^ 2 / (kb * Hg + kc * Sg)) :
    2 * ka * (cc * kc) * Sg ^ 2 / (cc * kb * Hg + cc * kc * Sg) = rate := by
  subst erate
  field_simp

/-- The exponential approach of the silylene density to its stationary value satisfies the silylene rate equation at fixed silane and hydrogen densities. -/
theorem silylene_approach_satisfies_rate_equation (ka kb kc Sg Hg t Xst Xt : ℝ) (hka : 0 < ka) (hkb : 0 < kb) (hkc : 0 < kc) (hSg : 0 < Sg)
    (hHg : 0 < Hg) (ht : 0 < t) (eXst : Xst = ka * Sg / (kb * Hg + kc * Sg))
    (eXt : Xt = Xst * (1 - exp ((-(kb * Hg + kc * Sg)) * t))) :
    deriv (fun t ↦ ka * Sg / (kb * Hg + kc * Sg) * (1 - exp ((-(kb * Hg + kc * Sg)) * t))) t = ka * Sg - (kb * Hg + kc * Sg) * Xt := by
  subst eXt eXst
  have hder : HasDerivAt (fun t ↦ ka * Sg / (kb * Hg + kc * Sg) * (1 - exp ((-(kb * Hg + kc * Sg)) * t))) _ t :=
    (((hasDerivAt_id' _).const_mul (-(kb * Hg + kc * Sg))).exp.const_sub 1).const_mul (ka * Sg / (kb * Hg + kc * Sg))
  rw [hder.deriv]
  field_simp
  ring

end SilaneLossAndItsInhibitionBy
